import Mathlib

/-!
# Levels of the np² configuration in intermediate coupling

Two equivalent p electrons (np², 15 states) move in a fixed spherical potential. Their Coulomb repulsion and spin–orbit interaction are treated together to first order, without configuration mixing. Here f = F₂ = F⁽²⁾/25, where F⁽²⁾ is the rank-2 Slater integral, and z = ζ is the spin–orbit parameter, the coefficient of l·s for each electron (angular momenta in units of ħ). Both are positive. Energies are measured from 2η + F₀, where η is the one-electron energy and F₀ the rank-0 Slater integral. En1 is the single level with total angular momentum J = 1. En0m and En0p are the lower and upper J = 0 levels, separated by Del0. En2m and En2p are the lower and upper J = 2 levels, separated by Del2. The formulas for these levels and separations, obtained by diagonalising the energy matrices, enter as hypotheses.
-/

open Real

namespace LevelsOfTheNpConfigurationIn

/-- The five levels, each counted 2J + 1 times, sum to −30F₂, independently of ζ. -/
theorem degeneracy_weighted_level_sum (f z Del0 En0m En0p En1 Del2 En2m En2p : ℝ) (hf : 0 < f) (hz : 0 < z)
    (eDel0 : Del0 = √((15 * f + z) ^ 2 + 8 * z ^ 2))
    (eEn0m : En0m = (5 * f - z) / 2 - Del0 / 2) (eEn0p : En0p = (5 * f - z) / 2 + Del0 / 2)
    (eEn1 : En1 = (-5) * f - z / 2) (eDel2 : Del2 = √((6 * f - z / 2) ^ 2 + 2 * z ^ 2))
    (eEn2m : En2m = (-2) * f + z / 4 - Del2 / 2) (eEn2p : En2p = (-2) * f + z / 4 + Del2 / 2) :
    En0m + En0p + 3 * En1 + 5 * (En2m + En2p) = (-30) * f := by
  subst eEn2p eEn2m eDel2 eEn1 eEn0p eEn0m eDel0
  ring

/-- The squared separation of the two J = 0 levels equals (3ζ + 5F₂)² + 8(5F₂)². -/
theorem j0_separation_squared (f z Del0 : ℝ) (hf : 0 < f) (hz : 0 < z) (eDel0 : Del0 = √((15 * f + z) ^ 2 + 8 * z ^ 2)) :
    Del0 ^ 2 = (3 * z + 5 * f) ^ 2 + 8 * (5 * f) ^ 2 := by
  subst eDel0
  rw [Real.sq_sqrt (by positivity)]
  ring

/-- The squared separation of the two J = 2 levels equals (3ζ/2 − 2F₂)² + 8(2F₂)². -/
theorem j2_separation_squared (f z Del2 : ℝ) (hf : 0 < f) (hz : 0 < z)
    (eDel2 : Del2 = √((6 * f - z / 2) ^ 2 + 2 * z ^ 2)) :
    Del2 ^ 2 = (3 * z / 2 - 2 * f) ^ 2 + 8 * (2 * f) ^ 2 := by
  subst eDel2
  rw [Real.sq_sqrt (by positivity)]
  ring

/-- The energy of the upper J = 0 level minus that of the upper J = 2 level equals 9F₂/2 − 3ζ/4 + (Del0 − Del2)/2. -/
theorem upper_j0_minus_upper_j2_level (f z Del0 Del2 En0p En2p : ℝ) (hf : 0 < f) (hz : 0 < z)
    (eDel0 : Del0 = √((15 * f + z) ^ 2 + 8 * z ^ 2))
    (eDel2 : Del2 = √((6 * f - z / 2) ^ 2 + 2 * z ^ 2))
    (eEn0p : En0p = (5 * f - z) / 2 + Del0 / 2) (eEn2p : En2p = (-2) * f + z / 4 + Del2 / 2) :
    En0p - En2p = 9 * f / 2 - 3 * z / 4 + (Del0 - Del2) / 2 := by
  subst eEn2p eEn0p eDel2 eDel0
  ring

/-- The expression 9F₂/2 − 3ζ/4 + (Del0 − Del2)/2 for the gap between the upper J = 0 and J = 2 levels reduces to 4F₂ when Del0 is replaced by 3ζ + 5F₂ and Del2 by 6F₂ + 3ζ/2. -/
theorem upper_gap_expression_at_substituted_separations (f z : ℝ) (hf : 0 < f) (hz : 0 < z) :
    9 * f / 2 - 3 * z / 4 + (3 * z + 5 * f - (6 * f + 3 * z / 2)) / 2 = 4 * f := by
  ring

end LevelsOfTheNpConfigurationIn
